import Mathlib

/-!
# Tetrahedron geometry for the Ponzano-Regge formula of the 6j symbol

At large spins j1, …, j6, the 6j symbol is governed by a tetrahedron PQRT with edge lengths Ji = ji + 1/2: J1 = PQ, J2 = PR, J3 = QR, J4 = RT, J5 = QT, J6 = PT. Put P at the origin and PQ, of length L, on the z axis. R and T have heights u and v and distances r and s from the axis. Faces PQR and PQT have areas A = L·r/2 and A′ = L·s/2 and interior dihedral angle phi. B1, …, B6 are the squared edge lengths, whose coordinate expressions are premises; b2, …, b6 are the lengths J2, …, J6. With X = J1², Ngeo is

N = X(−X + J2² + J3² + J5² + J6² − 2J4²) + (J2² − J3²)(J5² − J6²).

The volume V satisfies 24²XV² = (16AA′)² − N².
-/

open Real

namespace TetrahedronGeometryForThePonzanoRegge

/-- The polynomial N in the squared edge lengths equals 16AA′ cos(phi), where A and A′ are the areas of the two faces meeting at PQ and phi is the interior angle between them. -/
theorem edge_polynomial_eq_sixteen_mul_face_areas_mul_cos_dihedral (L r s u v phi B1 B2 B3 B4 B5 B6 Ngeo : ℝ) (hL : 0 < L) (hr : 0 < r) (hs : 0 < s)
    (hu : 0 < u) (hv : 0 < v) (hphi : 0 < phi) (eB1 : B1 = L ^ 2) (eB2 : B2 = r ^ 2 + u ^ 2)
    (eB3 : B3 = r ^ 2 + (L - u) ^ 2)
    (eB4 : B4 = r ^ 2 + s ^ 2 - 2 * r * s * cos phi + (u - v) ^ 2)
    (eB5 : B5 = s ^ 2 + (L - v) ^ 2) (eB6 : B6 = s ^ 2 + v ^ 2)
    (eNgeo : Ngeo = B1 * ((-B1) + B2 + B3 + B5 + B6 - 2 * B4) + (B2 - B3) * (B5 - B6)) :
    Ngeo = 16 * (L * r / 2) * (L * s / 2) * cos phi := by
  subst eNgeo eB6 eB5 eB4 eB3 eB2 eB1
  ring

/-- As polynomials in X = J1², the product (16AA′)² given by Heron's formula and the square N² take the same value at X = 0. Their constant terms therefore cancel in (16AA′)² − N². -/
theorem heron_product_and_squared_edge_polynomial_have_same_constant_term (b2 b3 b4 b5 b6 : ℝ) (hb2 : 0 < b2) (hb3 : 0 < b3) (hb4 : 0 < b4) (hb5 : 0 < b5)
    (hb6 : 0 < b6) :
    (0 - (b2 - b3) ^ 2) * ((b2 + b3) ^ 2 - 0) * ((0 - (b5 - b6) ^ 2) * ((b5 + b6) ^ 2 - 0)) = (0 * ((-0) + b2 ^ 2 + b3 ^ 2 + b5 ^ 2 + b6 ^ 2 - 2 * b4 ^ 2) + (b2 ^ 2 - b3 ^ 2) * (b5 ^ 2 - b6 ^ 2)) ^ 2 := by
  ring

end TetrahedronGeometryForThePonzanoRegge
